import Mathlib

/-!
# Momentum times speed of an electron and its sensitivity to the accelerating voltage

In electron-beam lithography, forward scattering in the resist blurs the exposure. It is modelled as a sequence of independent small deflections without energy loss, with a fixed number per unit depth and each with a transverse impulse inversely proportional to the electron's speed v. The width of this blur is then proportional to 1/(pv), where p is the relativistic momentum. The theorems concern the product pv and its dependence on the accelerating voltage U.

In both theorems, x > 0 is the electron's kinetic energy T = eU and y > 0 is its rest energy mc². Thus 1 + x/y is the Lorentz factor γ. The relativistic relations p = γmv and v²/c² = 1 − 1/γ² are taken as given, so pv = mc²γ(1 − 1/γ²). The function log is the natural logarithm, and the derivative is taken with respect to x at fixed y.
-/

open Real

namespace MomentumTimesSpeedOfAnElectron

/-- With γ = 1 + T/mc², the expression mc²γ(1 − 1/γ²) for the product pv equals T(T + 2mc²)/(T + mc²). -/
theorem momentum_times_speed_in_terms_of_kinetic_energy (x y : ℝ) (hx : 0 < x) (hy : 0 < y) :
    y * (1 + x / y) * (1 - 1 / (1 + x / y) ^ 2) = x * (x + 2 * y) / (x + y) := by
  field_simp
  ring

/-- For pv = T(T + 2mc²)/(T + mc²), the logarithmic sensitivity T · d ln(pv)/dT equals 1 + T/(T + 2mc²) − T/(T + mc²). Since T = eU, this is the sensitivity d ln(pv)/d ln U to the voltage. -/
theorem log_derivative_of_momentum_times_speed (x y : ℝ) (hx : 0 < x) (hy : 0 < y) :
    x * deriv (fun x ↦ log (x * (x + 2 * y) / (x + y))) x = 1 + x / (x + 2 * y) - x / (x + y) := by
  have hder : HasDerivAt (fun x ↦ log (x * (x + 2 * y) / (x + y))) _ x :=
    (((hasDerivAt_id' _).fun_mul ((hasDerivAt_id' _).add_const (2 * y))).fun_div ((hasDerivAt_id' _).add_const y) (by positivity)).log (by positivity)
  rw [hder.deriv]
  field_simp

end MomentumTimesSpeedOfAnElectron
